import Mathlib

/-!
# Zero-field splitting of a ³MLCT state in a square-planar complex

The lowest triplet of a square-planar complex is the metal-to-ligand charge-transfer configuration ³(d_yz π*), with z normal to the plane. The triplets ³(d_zx π*) and ³(d_xy π*) lie a and b above it, and each singlet lies the exchange gap g above its triplet. Spin–orbit coupling acts only on the metal, with strength v = ζc²/2 (ζ: spin–orbit constant; c: metal amplitude of each donor orbital). Sublevels x, y, z are the lowest states of 3×3 blocks with off-diagonal elements −v and diagonals (0, a, b), (0, a, b+g), (0, a+g, b). For diagonal (0, p, q), the energy through third order is taken as −v²(1/p + 1/q) − 2v³/(pq); Eser is this energy for sublevel x. Exact energies E solve the secular equation Σ v/(e+v−E) = 1, summed over diagonal elements e. In the last theorem, a is any positive diagonal element and w = −E.
-/

open Real

namespace ZeroFieldSplittingOfAMlct

/-- With both energies taken through third order in v, the height of sublevel y above sublevel x equals the second-order splitting gv²/[b(b + g)] multiplied by 1 + 2v/a. -/
theorem y_x_splitting_through_third_order (a b g v Eser : ℝ) (ha : 0 < a) (hb : 0 < b) (hg : 0 < g) (hv : 0 < v)
    (eEser : Eser = (-v ^ 2) * (1 / a + 1 / b) - 2 * v ^ 3 / (a * b)) :
    (-v ^ 2) * (1 / a + 1 / (b + g)) - 2 * v ^ 3 / (a * (b + g)) - Eser = g * v ^ 2 / (b * (b + g)) * (1 + 2 * v / a) := by
  subst eEser
  field_simp
  ring

/-- With both energies taken through third order in v, the height of sublevel z above sublevel x equals the second-order splitting gv²/[a(a + g)] multiplied by 1 + 2v/b. -/
theorem z_x_splitting_through_third_order (a b g v Eser : ℝ) (ha : 0 < a) (hb : 0 < b) (hg : 0 < g) (hv : 0 < v)
    (eEser : Eser = (-v ^ 2) * (1 / a + 1 / b) - 2 * v ^ 3 / (a * b)) :
    (-v ^ 2) * (1 / (a + g) + 1 / b) - 2 * v ^ 3 / ((a + g) * b) - Eser = g * v ^ 2 / (a * (a + g)) * (1 + 2 * v / b) := by
  subst eEser
  field_simp
  ring

/-- At a fixed negative energy E = −w, raising a positive diagonal element from a to a + g lowers its term in the secular sum by gv/[(a + v + w)(a + g + v + w)]. -/
theorem secular_term_decrease_from_exchange_gap (a g v w : ℝ) (ha : 0 < a) (hg : 0 < g) (hv : 0 < v) (hw : 0 < w) :
    v / (a + v + w) - v / (a + g + v + w) = g * v / ((a + v + w) * (a + g + v + w)) := by
  field_simp
  ring

end ZeroFieldSplittingOfAMlct
